import Mathlib

/-!
# Two algebraic steps in bounding the entropy change on joining identical gases

Two chambers of equal volume and temperature each hold N alike, non-interacting, classical molecules of the same gas, counted with the weight 1/N!. Removing the wall changes the entropy by ΔS = k ln[4ᴺ(N!)²/(2N)!], where k is Boltzmann's constant. Stirling's formula gives ΔS/k = ½ ln(πN) + δ(N), with a remainder δ(N) that tends to zero. Successive remainders differ by δ(N) − δ(N+1) = ½ ln[(2N+1)²/(4N(N+1))]. Applying ln(1+x) < x for x > 0 and summing these differences leads to 0 < δ(N) < 1/(8N). The theorems prove only two algebraic identities used in this estimate. Their one symbol, N, is the number of molecules in each chamber, taken in the theorems as any positive real number.
-/

open Real

namespace TwoAlgebraicStepsInBoundingThe

/-- For N > 0, the ratio (2N+1)²/(4N(N+1)), the argument of the logarithm in the difference of successive entropy remainders, equals 1 + 1/(4N(N+1)). -/
theorem remainder_step_log_argument_eq_one_add_reciprocal (N : ℝ) (hN : 0 < N) :
    (2 * N + 1) ^ 2 / (4 * N * (N + 1)) = 1 + 1 / (4 * N * (N + 1)) := by
  field_simp
  ring

/-- For N > 0, the expression 1/(8N(N+1)), which serves as the upper bound on the difference of successive entropy remainders, equals one eighth of 1/N − 1/(N+1). -/
theorem remainder_step_bound_eq_difference_of_reciprocals (N : ℝ) (hN : 0 < N) :
    1 / (8 * N * (N + 1)) = (1 / N - 1 / (N + 1)) / 8 := by
  field_simp
  ring

end TwoAlgebraicStepsInBoundingThe
